import Mathlib

/-!
# Apparent Weiss temperature of a Stoner ferromagnet

In the Stoner mean-field model of a ferromagnetic metal, a band with a smooth density of states whose logarithm is concave at the Fermi energy has a paramagnetic inverse susceptibility proportional to T² − T_C². This holds to second order in temperature, above the Curie temperature T_C and far below the temperature scale set by the band. The parabola is taken as a premise here, without its constant positive prefactor, which does not affect where a tangent crosses zero. A straight-line extrapolation along the tangent, as in a Curie–Weiss analysis, gives an apparent Weiss temperature. T1 is the absolute temperature at which the tangent is drawn, and T0 is the Curie temperature T_C, at which the paramagnetic susceptibility diverges. The derivative is taken with respect to T1.
-/

open Real

namespace ApparentWeissTemperatureOfAStoner

/-- The tangent to the parabolic inverse susceptibility at temperature T1 crosses zero at the apparent Weiss temperature (T1² + T0²)/(2·T1). -/
theorem tangent_zero_of_parabolic_inverse_susceptibility (T1 T0 : ℝ) (hT1 : 0 < T1) (hT0 : 0 < T0) (hne : deriv (fun T1 ↦ T1 ^ 2 - T0 ^ 2) T1 ≠ 0) :
    T1 - (T1 ^ 2 - T0 ^ 2) / deriv (fun T1 ↦ T1 ^ 2 - T0 ^ 2) T1 = (T1 ^ 2 + T0 ^ 2) / (2 * T1) := by
  have hder : HasDerivAt (fun T1 ↦ T1 ^ 2 - T0 ^ 2) _ T1 :=
    ((hasDerivAt_id' _).fun_pow 2).sub_const (T0 ^ 2)
  rw [hder.deriv]
  field_simp
  ring

/-- The apparent Weiss temperature (T1² + T0²)/(2·T1) minus the Curie temperature T0 equals (T1 − T0)²/(2·T1). -/
theorem apparent_weiss_temperature_sub_curie_temperature (T1 T0 : ℝ) (hT1 : 0 < T1) (hT0 : 0 < T0) :
    (T1 ^ 2 + T0 ^ 2) / (2 * T1) - T0 = (T1 - T0) ^ 2 / (2 * T1) := by
  field_simp
  ring

end ApparentWeissTemperatureOfAStoner
